import Mathlib

/-!
# Plated solder cylinder and its reflowed spherical cap

A solder cylinder, plated onto a round pad of the same radius, melts and takes the shape of a spherical cap. The solder's volume is unchanged, and the cap's edge stays on the pad's rim. Surface tension is uniform and the solder's weight is neglected.

The radius of the pad, of the cylinder and of the cap's base is a. The height of the cap's apex above the pad's top face is h, and u is the depth of a horizontal section below the apex. Rform = (a² + h²)/(2h) is the radius of the sphere of which the cap is a part. Hform = h/2 + h³/(6a²) is the thickness of the plated cylinder, measured from the pad's top face, that has the same volume as the cap.
-/

open Real

namespace PlatedSolderCylinderAndItsReflowed

/-- For a hemispherical cap, h = a, the formula for the plated thickness gives two thirds of the pad radius. -/
theorem hemisphere_thickness_eq_two_thirds_radius (a : ℝ) (ha : 0 < a) :
    a / 2 + a ^ 3 / (6 * a ^ 2) = 2 * a / 3 := by
  field_simp
  ring

/-- The squared radius of the cap's horizontal section at depth u is the sum of the squared radii, at the same depth, of a paraboloid with the cap's apex and rim and of a full sphere of diameter h. -/
theorem cap_section_sq_radius_eq_paraboloid_add_sphere (a h u Rform : ℝ) (ha : 0 < a) (hh : 0 < h) (hu : 0 < u)
    (eRform : Rform = (a ^ 2 + h ^ 2) / (2 * h)) :
    2 * Rform * u - u ^ 2 = a ^ 2 * u / h + u * (h - u) := by
  subst eRform
  field_simp
  ring

/-- For a cap whose height is √3 times the pad radius, the formula for the plated thickness gives the cap height itself. -/
theorem thickness_eq_height_at_sqrt_three_radius (a : ℝ) (ha : 0 < a) :
    √3 * a / 2 + (√3 * a) ^ 3 / (6 * a ^ 2) = √3 * a := by
  field_simp
  rw [Real.sq_sqrt (by positivity)]
  ring

/-- The free surface area of the cylinder (top and wall) minus that of the cap, 2π·Rform·h, equals πh/a times the sum of (a − h/2)² and h²/12. -/
theorem free_surface_area_cylinder_sub_cap (a h Hform Rform : ℝ) (ha : 0 < a) (hh : 0 < h)
    (eHform : Hform = h / 2 + h ^ 3 / (6 * a ^ 2))
    (eRform : Rform = (a ^ 2 + h ^ 2) / (2 * h)) :
    π * a ^ 2 + 2 * π * a * Hform - 2 * π * Rform * h = π * h / a * ((a - h / 2) ^ 2 + h ^ 2 / 12) := by
  subst eRform eHform
  field_simp
  ring

end PlatedSolderCylinderAndItsReflowed
